import Mathlib

/-!
# Proper and skeleton self-energy diagrams for one fermion level in zero dimensions

Fermions with N flavours occupy one level in zero dimensions, with free propagator g, full propagator G, interaction v and self-energy Σ. Each closed fermion loop contributes ell = −N. Put x = vg² and y = vG². The partition function is proportional to z(ell) = 1 + ∑ₙ ell(ell+1)⋯(ell+2n−1)xⁿ/(2ⁿn!), summed over n≥1, and G/g = z(ell+1)/z(ell).

For orders n = 1,…,4, c1–c4 are the coefficients of xⁿ in G/g (all diagrams), p1–p4 those of xⁿ in gΣ (proper diagrams), and s1–s4 those of yⁿ in GΣ (skeleton diagrams). Their polynomials in ell are taken as hypotheses and checked against the Dyson equation 1/G = 1/g − Σ and the skeleton expansion gΣ = ∑ₙ sₙxⁿ(G/g)²ⁿ⁻¹, read as formal power series.

For N = 2, G = g/(1+x), so GΣ = −x/(1+x) and y = x/(1+x)².
-/

open Real

namespace ProperAndSkeletonSelfEnergyDiagrams

/-- The given polynomials for all diagrams and for proper diagrams satisfy the second-order Dyson relation p2 = c2 − p1·c1 for every loop factor ell. -/
theorem dyson_recursion_second_order (ell c1 c2 p1 p2 : ℝ) (ec1 : c1 = 1 + ell) (ec2 : c2 = (1 + ell) * (3 + 2 * ell))
    (ep1 : p1 = 1 + ell) (ep2 : p2 = (1 + ell) * (2 + ell)) :
    p2 = c2 - p1 * c1 := by
  subst ep2 ep1 ec2 ec1
  ring

/-- The given polynomials for all diagrams and for proper diagrams satisfy the third-order Dyson relation p3 = c3 − p1·c2 − p2·c1 for every loop factor ell. -/
theorem dyson_recursion_third_order (ell c1 c2 c3 p1 p2 p3 : ℝ) (ec1 : c1 = 1 + ell) (ec2 : c2 = (1 + ell) * (3 + 2 * ell))
    (ec3 : c3 = (1 + ell) * (15 + 17 * ell + 5 * ell ^ 2)) (ep1 : p1 = 1 + ell)
    (ep2 : p2 = (1 + ell) * (2 + ell)) (ep3 : p3 = (1 + ell) * (2 + ell) * (5 + 2 * ell)) :
    p3 = c3 - p1 * c2 - p2 * c1 := by
  subst ep3 ep2 ep1 ec3 ec2 ec1
  ring

/-- The given polynomials for all diagrams and for proper diagrams satisfy the fourth-order Dyson relation p4 = c4 − p1·c3 − p2·c2 − p3·c1 for every loop factor ell. -/
theorem dyson_recursion_fourth_order (ell c1 c2 c3 c4 p1 p2 p3 p4 : ℝ) (ec1 : c1 = 1 + ell)
    (ec2 : c2 = (1 + ell) * (3 + 2 * ell))
    (ec3 : c3 = (1 + ell) * (15 + 17 * ell + 5 * ell ^ 2))
    (ec4 : c4 = (1 + ell) * (105 + 155 * ell + 79 * ell ^ 2 + 14 * ell ^ 3))
    (ep1 : p1 = 1 + ell) (ep2 : p2 = (1 + ell) * (2 + ell))
    (ep3 : p3 = (1 + ell) * (2 + ell) * (5 + 2 * ell))
    (ep4 : p4 = (1 + ell) * (2 + ell) * (37 + 27 * ell + 5 * ell ^ 2)) :
    p4 = c4 - p1 * c3 - p2 * c2 - p3 * c1 := by
  subst ep4 ep3 ep2 ep1 ec4 ec3 ec2 ec1
  ring

/-- With the given polynomials, the second-order proper coefficient p2 equals the skeleton coefficient s2 plus s1·c1, the term for first-order skeletons with an insertion. -/
theorem proper_from_skeletons_second_order (ell c1 p2 s1 s2 : ℝ) (ec1 : c1 = 1 + ell) (ep2 : p2 = (1 + ell) * (2 + ell))
    (es1 : s1 = 1 + ell) (es2 : s2 = 1 + ell) :
    p2 = s2 + s1 * c1 := by
  subst es2 es1 ep2 ec1
  ring

/-- With the given polynomials, the third-order proper coefficient p3 equals the skeleton coefficient s3 plus 3·s2·c1 and s1·c2, the terms for second- and first-order skeletons with insertions. -/
theorem proper_from_skeletons_third_order (ell c1 c2 p3 s1 s2 s3 : ℝ) (ec1 : c1 = 1 + ell) (ec2 : c2 = (1 + ell) * (3 + 2 * ell))
    (ep3 : p3 = (1 + ell) * (2 + ell) * (5 + 2 * ell)) (es1 : s1 = 1 + ell)
    (es2 : s2 = 1 + ell) (es3 : s3 = (1 + ell) * (4 + ell)) :
    p3 = s3 + 3 * s2 * c1 + s1 * c2 := by
  subst es3 es2 es1 ep3 ec2 ec1
  ring

/-- With the given polynomials, the fourth-order proper coefficient p4 equals the skeleton coefficient s4 plus 5·s3·c1, 3·s2·(c2 + c1²) and s1·c3, the terms for third-, second- and first-order skeletons with insertions. -/
theorem proper_from_skeletons_fourth_order (ell c1 c2 c3 p4 s1 s2 s3 s4 : ℝ) (ec1 : c1 = 1 + ell)
    (ec2 : c2 = (1 + ell) * (3 + 2 * ell))
    (ec3 : c3 = (1 + ell) * (15 + 17 * ell + 5 * ell ^ 2))
    (ep4 : p4 = (1 + ell) * (2 + ell) * (37 + 27 * ell + 5 * ell ^ 2)) (es1 : s1 = 1 + ell)
    (es2 : s2 = 1 + ell) (es3 : s3 = (1 + ell) * (4 + ell))
    (es4 : s4 = (1 + ell) * (27 + 13 * ell + ell ^ 2)) :
    p4 = s4 + 5 * s3 * c1 + 3 * s2 * (c2 + c1 ^ 2) + s1 * c3 := by
  subst es4 es3 es2 es1 ep4 ec3 ec2 ec1
  ring

/-- For two flavours and x > 0, the partition series z(−2), written out through order x⁴, equals 1 + x. -/
theorem two_flavour_partition_series_through_fourth_order (x : ℝ) (hx : 0 < x) :
    1 + (-2) * ((-2) + 1) * x / 2 + (-2) * ((-2) + 1) * ((-2) + 2) * ((-2) + 3) * x ^ 2 / 8 + (-2) * ((-2) + 1) * ((-2) + 2) * ((-2) + 3) * ((-2) + 4) * ((-2) + 5) * x ^ 3 / 48 + (-2) * ((-2) + 1) * ((-2) + 2) * ((-2) + 3) * ((-2) + 4) * ((-2) + 5) * ((-2) + 6) * ((-2) + 7) * x ^ 4 / 384 = 1 + x := by
  ring

/-- For x > 0, adding x to the series z(−1), written out through order x⁴, gives 1 + x. That is, the numerator of G/g for two flavours equals 1 through this order. -/
theorem two_flavour_propagator_numerator_through_fourth_order (x : ℝ) (hx : 0 < x) :
    1 + (-1) * ((-1) + 1) * x / 2 + (-1) * ((-1) + 1) * ((-1) + 2) * ((-1) + 3) * x ^ 2 / 8 + (-1) * ((-1) + 1) * ((-1) + 2) * ((-1) + 3) * ((-1) + 4) * ((-1) + 5) * x ^ 3 / 48 + (-1) * ((-1) + 1) * ((-1) + 2) * ((-1) + 3) * ((-1) + 4) * ((-1) + 5) * ((-1) + 6) * ((-1) + 7) * x ^ 4 / 384 + x = 1 + x := by
  ring

/-- For x > 0, the two-flavour expressions GΣ = −x/(1+x) and y = x/(1+x)² satisfy (GΣ)² + y = −GΣ. -/
theorem two_flavour_self_energy_quadratic (x : ℝ) (hx : 0 < x) :
    (x / (1 + x)) ^ 2 + x / (1 + x) ^ 2 = x / (1 + x) := by
  field_simp
  ring

/-- For x > 0 and y = x/(1+x)², the discriminant 1 − 4y of the quadratic for GΣ equals (1−x)²/(1+x)². -/
theorem two_flavour_discriminant_is_square (x : ℝ) (hx : 0 < x) :
    1 - 4 * x / (1 + x) ^ 2 = (1 - x) ^ 2 / (1 + x) ^ 2 := by
  field_simp
  ring

end ProperAndSkeletonSelfEnergyDiagrams
